import Mathlib

/-!
# Substitutional metal in a crystal without defect sinks

A metal dissolves in a semiconductor as interstitial and substitutional atoms, which interchange in local equilibrium. In the dissociative exchange, an interstitial atom fills a vacancy and becomes substitutional. In the kick-out exchange, it takes a lattice site and creates a self-interstitial. Each exchange acts alone, at uniform temperature and electron density, in a dilute solution without sinks or recombination for the defects. Before the metal arrives, the defects are at thermal equilibrium.

Ci is the concentration of interstitial metal, and Csd that of substitutional metal in the dissociative exchange. Cd is the thermal equilibrium concentration of the defect involved: vacancies for the dissociative exchange, self-interstitials for kick-out. kap is the ratio of substitutional to interstitial metal concentration in a crystal in equilibrium with the external metal source and with its defects at thermal equilibrium. All concentrations are numbers per volume.
-/

open Real

namespace SubstitutionalMetalInACrystalWithout

/-- The substitutional concentration Csd = kap·Ci/(1 + kap·Ci/Cd) satisfies the mass-action condition of the dissociative exchange when each substitutional atom has consumed one vacancy. -/
theorem dissociative_concentration_satisfies_mass_action (kap Ci Cd Csd : ℝ) (hkap : 0 < kap) (hCi : 0 < Ci) (hCd : 0 < Cd)
    (eCsd : Csd = kap * Ci / (1 + kap * Ci / Cd)) :
    kap * Ci * (1 - Csd / Cd) = Csd := by
  subst eCsd
  field_simp
  ring

/-- For the dissociative exchange, the derivative of the substitutional concentration kap·Ci/(1 + kap·Ci/Cd) with respect to the interstitial concentration Ci is kap/(1 + kap·Ci/Cd)². -/
theorem deriv_dissociative_substitutional_concentration (kap Ci Cd : ℝ) (hkap : 0 < kap) (hCi : 0 < Ci) (hCd : 0 < Cd) :
    deriv (fun Ci ↦ kap * Ci / (1 + kap * Ci / Cd)) Ci = kap / (1 + kap * Ci / Cd) ^ 2 := by
  have hder : HasDerivAt (fun Ci ↦ kap * Ci / (1 + kap * Ci / Cd)) _ Ci :=
    ((hasDerivAt_id' _).const_mul kap).fun_div ((((hasDerivAt_id' _).const_mul kap).div_const Cd).const_add 1) (by positivity)
  rw [hder.deriv]
  ring

/-- For the kick-out exchange, the derivative of the substitutional concentration (Cd/2)·(√(1 + 4·kap·Ci/Cd) − 1) with respect to the interstitial concentration Ci is kap/√(1 + 4·kap·Ci/Cd). -/
theorem deriv_kick_out_substitutional_concentration (kap Ci Cd : ℝ) (hkap : 0 < kap) (hCi : 0 < Ci) (hCd : 0 < Cd) :
    deriv (fun Ci ↦ Cd / 2 * (√(1 + 4 * kap * Ci / Cd) - 1)) Ci = kap / √(1 + 4 * kap * Ci / Cd) := by
  have hder : HasDerivAt (fun Ci ↦ Cd / 2 * (√(1 + 4 * kap * Ci / Cd) - 1)) _ Ci :=
    ((((((hasDerivAt_id' _).const_mul (4 * kap)).div_const Cd).const_add 1).sqrt (by positivity)).sub_const 1).const_mul (Cd / 2)
  rw [hder.deriv]
  field_simp
  ring

end SubstitutionalMetalInACrystalWithout
